import Mathlib

/-!
# Antimony recoils from a film on silicon: collision energy and depth exponent

Silicon ions hit an antimony film on silicon at normal incidence and knock antimony atoms into the substrate. Each collision is elastic, with the antimony atom initially at rest. The ion has mass a1 and speed v before the collision, the antimony atom has mass a2, and k is the cosine of the angle between the recoil direction and the ion's incoming path. The recoil momentum is 2μvk, with the reduced mass μ = a1·a2/(a1 + a2).

The cross-section for transferring an energy T is proportional to T^(−1−m) dT, and the recoil's range is proportional to T^(2m), with m > 0. For a film at least as thick as the maximum range, the antimony concentration at depths x far below that range then follows x^(−p), with p = 2m/(4m + 1).
-/

open Real

namespace AntimonyRecoilsFromAFilmOn

/-- If the struck atom takes the momentum 2μvk and the ion keeps the remaining momentum, the ion's kinetic energy before the collision equals the sum of both kinetic energies after it. -/
theorem kinetic_energy_conserved_for_recoil_momentum (a1 a2 v k : ℝ) (ha1 : 0 < a1) (ha2 : 0 < a2) (hv : 0 < v) (hk : 0 < k) :
    (a1 * v) ^ 2 / (2 * a1) = ((a1 * v) ^ 2 + (2 * a1 * a2 / (a1 + a2) * v * k) ^ 2 - 2 * a1 * v * (2 * a1 * a2 / (a1 + a2) * v * k) * k) / (2 * a1) + (2 * a1 * a2 / (a1 + a2) * v * k) ^ 2 / (2 * a2) := by
  field_simp
  ring

/-- The kinetic energy of an atom with recoil momentum 2μvk is the ion's initial kinetic energy times 4·a1·a2/(a1 + a2)² times k². -/
theorem recoil_energy_eq_max_transfer_mul_cos_sq (a1 a2 v k : ℝ) (ha1 : 0 < a1) (ha2 : 0 < a2) (hv : 0 < v) (hk : 0 < k) :
    (2 * a1 * a2 / (a1 + a2) * v * k) ^ 2 / (2 * a2) = 4 * a1 * a2 / (a1 + a2) ^ 2 * (a1 * v ^ 2 / 2) * k ^ 2 := by
  field_simp
  ring

/-- The derivative of the depth exponent p = 2m/(4m + 1) with respect to m is 2/(4m + 1)². -/
theorem deriv_depth_exponent_wrt_scattering_exponent (m : ℝ) (hm : 0 < m) :
    deriv (fun m ↦ 2 * m / (4 * m + 1)) m = 2 / (4 * m + 1) ^ 2 := by
  have hder : HasDerivAt (fun m ↦ 2 * m / (4 * m + 1)) _ m :=
    ((hasDerivAt_id' _).const_mul 2).fun_div (((hasDerivAt_id' _).const_mul 4).add_const 1) (by positivity)
  rw [hder.deriv]
  ring

end AntimonyRecoilsFromAFilmOn
